import Mathlib

/-!
# Shear-mode relaxation and the box-size correction to self-diffusion

A liquid in a periodic cube of side L and volume V obeys linearised incompressible flow with shear viscosity eta0 and mass density rho0. A weak force F on a tagged molecule reaches the fluid through a spherical weight with Fourier transform ĝ(k), balanced by a uniform counterforce. For a wave vector k ≠ 0 of length kk, ff is one component, taken positive, of the transverse force density ĝ(k)(I − kk/k²)·F/V, where only within this projector kk denotes the outer product. vk is the matching velocity component at time tt.

At fixed temperature T and density, the self-diffusion coefficient in the box is taken to be D0 − A0/L, its form to leading order in 1/L. Here D0 is the value in the unbounded liquid and A0 = ξk_BT/(6π·eta0), with Boltzmann's constant k_B and ξ ≈ 2.837297. L1 and L2 are box sides.
-/

open Real

namespace ShearModeRelaxationAndTheBox

/-- The shear-mode amplitude vk = (1 − exp(−eta0·kk²·tt/rho0))·ff/(eta0·kk²) satisfies rho0·d(vk)/d(tt) = −eta0·kk²·vk + ff at every positive time tt. -/
theorem shear_mode_satisfies_linearised_flow_equation (eta0 rho0 kk tt ff vk : ℝ) (heta0 : 0 < eta0) (hrho0 : 0 < rho0) (hkk : 0 < kk)
    (htt : 0 < tt) (hff : 0 < ff)
    (evk : vk = (1 - exp ((-eta0) * kk ^ 2 * tt / rho0)) * ff / (eta0 * kk ^ 2)) :
    rho0 * deriv (fun tt ↦ (1 - exp ((-eta0) * kk ^ 2 * tt / rho0)) * ff / (eta0 * kk ^ 2)) tt = (-eta0) * kk ^ 2 * vk + ff := by
  subst evk
  have hder : HasDerivAt (fun tt ↦ (1 - exp ((-eta0) * kk ^ 2 * tt / rho0)) * ff / (eta0 * kk ^ 2)) _ tt :=
    (((((hasDerivAt_id' _).const_mul ((-eta0) * kk ^ 2)).div_const rho0).exp.const_sub 1).mul_const ff).div_const (eta0 * kk ^ 2)
  rw [hder.deriv]
  field_simp
  ring

/-- If two boxes of different sides L1 and L2 have the diffusion coefficients D₁ = D0 − A0/L1 and D₂ = D0 − A0/L2, then (L2·D₂ − L1·D₁)/(L2 − L1) equals the unbounded-liquid value D0. -/
theorem two_box_extrapolation_gives_unbounded_diffusion_coefficient (A0 L1 L2 D0 : ℝ) (hA0 : 0 < A0) (hL1 : 0 < L1) (hL2 : 0 < L2) (hD0 : 0 < D0)
    (hne : L2 - L1 ≠ 0) :
    (L2 * (D0 - A0 / L2) - L1 * (D0 - A0 / L1)) / (L2 - L1) = D0 := by
  field_simp
  ring

/-- If boxes of sides L1 and 2·L1 have the diffusion coefficients D₁ = D0 − A0/L1 and D₂ = D0 − A0/(2·L1), then 2·D₂ − D₁ equals the unbounded-liquid value D0. -/
theorem doubled_box_extrapolation_gives_unbounded_diffusion_coefficient (A0 L1 D0 : ℝ) (hA0 : 0 < A0) (hL1 : 0 < L1) (hD0 : 0 < D0) :
    2 * (D0 - A0 / (2 * L1)) - (D0 - A0 / L1) = D0 := by
  ring

end ShearModeRelaxationAndTheBox
